import Mathlib

/-!
# Hot-spot damping and precursor bands of a fluctuating charge-density wave

Electrons in a metallic monolayer scatter off static, classical charge-density-wave fluctuations with spectrum g·k_BT/(q² + ξ⁻²), q measured from the ordering vector. At a hot spot, to second order and with a linearised band, the self-energy at energy E = w·sinh u is Σ = λw(u − iπ/2)/cosh u, where w = ħv/ξ and λ = g·k_BT·ξ²/(2π(ħv)²). Here gs is the coupling g, Ts the thermal energy k_BT, hs is ħv (v the bare Fermi speed), and xs the correlation length ξ. The thermal length is ξ_th = ħv/(πk_BT). L is λ, and Dsh is D(u) = sinh(u)·cosh(u)/λ − u, which shapes the spectral function: A(E)/A(0) = cosh(u)/(1 + 4D²/π²). When A has precursor peaks at ±E_p, y is the ratio R = A(0)/A(E_p), and x is a constant background as a fraction of the true peak height.
-/

open Real

namespace HotSpotDampingAndPrecursorBands

/-- The damping at the Fermi level, Γ = πλw/2, equals g·k_BT·ξ/(4ħv). -/
theorem fermi_level_damping_in_terms_of_correlation_length (gs Ts hs xs : ℝ) (hgs : 0 < gs) (hTs : 0 < Ts) (hhs : 0 < hs) (hxs : 0 < xs) :
    π / 2 * (gs * Ts * xs ^ 2 / (2 * π * hs ^ 2)) * (hs / xs) = gs * Ts * xs / (4 * hs) := by
  field_simp
  ring

/-- The damping Γ = g·k_BT·ξ/(4ħv) equals (g/(4π))·(ξ/ξ_th). -/
theorem fermi_level_damping_in_terms_of_thermal_length_ratio (gs Ts hs xs : ℝ) (hgs : 0 < gs) (hTs : 0 < Ts) (hhs : 0 < hs) (hxs : 0 < xs) :
    gs * Ts * xs / (4 * hs) = gs / (4 * π) * (xs / (hs / (π * Ts))) := by
  field_simp

/-- The self-energy parameter λ equals (g/(2π³k_BT))·(ξ/ξ_th)². -/
theorem lambda_in_terms_of_thermal_length_ratio (gs Ts hs xs : ℝ) (hgs : 0 < gs) (hTs : 0 < Ts) (hhs : 0 < hs) (hxs : 0 < xs) :
    gs * Ts * xs ^ 2 / (2 * π * hs ^ 2) = gs / (2 * π ^ 3 * Ts) * (xs / (hs / (π * Ts))) ^ 2 := by
  field_simp

/-- With a constant background fraction x, the pseudogap ratio R > 0 becomes (R + x)/(1 + x). The derivative of its logarithm with respect to x, at x = 0, is (1 − R)/R. -/
theorem background_derivative_of_log_pseudogap_ratio (y : ℝ) (hy : 0 < y) :
    deriv (fun x ↦ log ((y + x) / (1 + x))) 0 = (1 - y) / y := by
  have hder : HasDerivAt (fun x ↦ log ((y + x) / (1 + x))) _ 0 :=
    (((hasDerivAt_id' _).const_add y).fun_div ((hasDerivAt_id' _).const_add 1) (by positivity)).log (by positivity)
  rw [hder.deriv]
  ring

end HotSpotDampingAndPrecursorBands
